import Mathlib

/-!
# Crest tension in a straight blister with elastically yielding edges

A compressed elastic scale (a von Kármán plate of thickness d and plane-strain modulus Y) forms a straight blister of half-width b and profile A·cos(kx) + const, with inflection points at distance xi from the crest. Its membrane compression is p = Y·d²·k²/12, and its crest stress is p(6a − 1), where a = A/d.

The edges yield linearly, with compliance lengths la (turning), el (sliding) and mu (coupling). To first order in ep = 1/b, the residual compression σ producing amplitude a is taken as given:

σ/σc = 1 + 3a² − ep·[(2 + 3a²)·la + 3a²·el + (3a/2 + 3a³/4)·mu],

where σc is the clamped buckling stress. Setting a = 1/6 gives the threshold σt for crest tension; a → 0 gives the buckling stress σb. The statements assume positive la, el and mu, although a coating modelled by springs has negative mu.
-/

open Real

namespace CrestTensionInAStraightBlister

/-- At the amplitude a = 1/6, where the crest stress changes sign, the bracket giving the first-order edge correction to σ/σc equals 25·la/12 + el/12 + 73·mu/288. -/
theorem edge_correction_at_threshold_amplitude (la el mu : ℝ) (hla : 0 < la) (hel : 0 < el) (hmu : 0 < mu) :
    (2 + 3 * (1 / 6) ^ 2) * la + 3 * (1 / 6) ^ 2 * el + (3 * (1 / 6) / 2 + 3 * (1 / 6) ^ 3 / 4) * mu = 25 * la / 12 + el / 12 + 73 * mu / 288 := by
  ring

/-- The ratio of the first-order expressions σt/σc = 13/12 − ep·(25·la/12 + el/12 + 73·mu/288) and σb/σc = 1 − 2·ep·la has derivative (la − el)/12 − 73·mu/288 with respect to ep at ep = 0. -/
theorem first_order_coefficient_of_threshold_to_buckling_ratio (la el mu : ℝ) (hla : 0 < la) (hel : 0 < el) (hmu : 0 < mu) (hne : 1 - 2 * 0 * la ≠ 0) :
    deriv (fun ep ↦ (13 / 12 - ep * (25 * la / 12 + el / 12 + 73 * mu / 288)) / (1 - 2 * ep * la)) 0 = (la - el) / 12 - 73 * mu / 288 := by
  have hder : HasDerivAt (fun ep ↦ (13 / 12 - ep * (25 * la / 12 + el / 12 + 73 * mu / 288)) / (1 - 2 * ep * la)) _ 0 :=
    (((hasDerivAt_id' _).mul_const (25 * la / 12 + el / 12 + 73 * mu / 288)).const_sub (13 / 12)).fun_div ((((hasDerivAt_id' _).const_mul 2).mul_const la).const_sub 1) (by positivity)
  rw [hder.deriv]
  ring

/-- With the wavenumber k = π/(2·xi), the membrane compression Y·d²·k²/12 equals π²·Y·d²/(48·xi²). -/
theorem membrane_compression_from_inflection_distance (d Y xi : ℝ) (hd : 0 < d) (hY : 0 < Y) (hxi : 0 < xi) :
    Y * d ^ 2 * (π / (2 * xi)) ^ 2 / 12 = π ^ 2 * Y * d ^ 2 / (48 * xi ^ 2) := by
  ring

end CrestTensionInAStraightBlister
